import Mathlib

/-!
# Surface energies and line crossings for GaAs(001) reconstructions

A GaAs(001) surface is in equilibrium with bulk GaAs and a reservoir of Ga and As atoms. For a slab with two equivalent faces, Es is half its energy, and nGa and nAs are half its atom numbers. mub is the energy of bulk GaAs per formula unit and mua the chemical potential of As; bulk equilibrium makes that of Ga mub − mua.

Three surface structures 1, 2, 3 are ordered by increasing As excess, which is nAs − nGa per 1×1 surface cell. The excess grows by a1 from 1 to 2 and by b1 from 2 to 3. g1, g2, g3 are their surface energies per 1×1 cell when the As potential equals that of elemental As. Two structures cross at the As potential, measured from elemental As, where their surface energies are equal: the difference of their g values divided by that of their As excesses.
-/

open Real

namespace SurfaceEnergiesAndLineCrossingsFor

/-- The crossing of structures 2 and 3 minus the crossing of 1 and 2 equals (a1 + b1)/(a1 · b1) times the depth of g2 below the chord from structure 1 to structure 3 in the plot of g against As excess. -/
theorem crossing_separation_eq_factor_mul_depth (a1 b1 g1 g2 g3 : ℝ) (ha1 : 0 < a1) (hb1 : 0 < b1) :
    (g3 - g2) / b1 - (g2 - g1) / a1 = (a1 + b1) / (a1 * b1) * ((b1 * g1 + a1 * g3) / (a1 + b1) - g2) := by
  field_simp
  ring

/-- The crossing of structures 1 and 3 is the mean of the crossing of 1 and 2, with weight a1, and the crossing of 2 and 3, with weight b1. -/
theorem outer_crossing_eq_weighted_mean (a1 b1 g1 g2 g3 : ℝ) (ha1 : 0 < a1) (hb1 : 0 < b1) :
    (g3 - g1) / (a1 + b1) = (a1 * (g2 - g1) / a1 + b1 * (g3 - g2) / b1) / (a1 + b1) := by
  field_simp
  ring

end SurfaceEnergiesAndLineCrossingsFor
